import Mathlib

/-!
# Optimum absorber fraction of a two-material multilayer mirror: two derivatives

A semi-infinite periodic mirror with sharp interfaces reflects s-polarised radiation near the first Bragg order, treated in the two-wave approximation. Its materials A (standing for lanthanum) and B (boron) have refractive indices with imaginary parts β_A > β_B > 0. G is the fraction of the period occupied by A (physically 0 < G < 1), and gs = β_B/(β_A − β_B). The function F(G) = π(G + gs)/sin(πG) is the ratio of the imaginary parts of the zeroth and first Fourier coefficients of the susceptibility, with the origin in the middle of an A layer. With the period retuned for each G, the peak reflectivity is highest where F is smallest. Hs is the value at G of H(G) = sin(πG) − π(G + gs)cos(πG). The theorems give the derivatives of F and H with respect to G at fixed gs, used to locate that minimum.
-/

open Real

namespace OptimumAbsorberFractionOfATwo

/-- For G > 0, gs > 0 and sin(πG) ≠ 0, the derivative of the ratio F = π(G + gs)/sin(πG) with respect to the absorber fraction G is π·Hs/sin²(πG), where Hs = sin(πG) − π(G + gs)cos(πG). -/
theorem deriv_absorption_ratio_wrt_absorber_fraction (G gs Hs : ℝ) (hG : 0 < G) (hgs : 0 < gs) (hne : sin (π * G) ≠ 0)
    (hne1 : (sin (π * G)) ^ 2 ≠ 0) (eHs : Hs = sin (π * G) - π * (G + gs) * cos (π * G)) :
    deriv (fun G ↦ π * (G + gs) / sin (π * G)) G = π * Hs / (sin (π * G)) ^ 2 := by
  subst eHs
  have hder : HasDerivAt (fun G ↦ π * (G + gs) / sin (π * G)) _ G :=
    (((hasDerivAt_id' _).add_const gs).const_mul π).fun_div ((hasDerivAt_id' _).const_mul π).sin hne
  rw [hder.deriv]
  ring

/-- For G > 0 and gs > 0, the derivative of H = sin(πG) − π(G + gs)cos(πG) with respect to the absorber fraction G is π²(G + gs)sin(πG). -/
theorem deriv_slope_numerator_wrt_absorber_fraction (G gs : ℝ) (hG : 0 < G) (hgs : 0 < gs) :
    deriv (fun G ↦ sin (π * G) - π * (G + gs) * cos (π * G)) G = π ^ 2 * (G + gs) * sin (π * G) := by
  have hder : HasDerivAt (fun G ↦ sin (π * G) - π * (G + gs) * cos (π * G)) _ G :=
    ((hasDerivAt_id' _).const_mul π).sin.fun_sub ((((hasDerivAt_id' _).add_const gs).const_mul π).fun_mul ((hasDerivAt_id' _).const_mul π).cos)
  rw [hder.deriv]
  ring

end OptimumAbsorberFractionOfATwo
